import Mathlib

/-!
# Oxygen vacancies buried in a growing oxide film

An oxide film grows at constant rate RR under oxygen pressure p. It has nn oxygen sites per volume, each deposited vacant with probability ff. Vacancies are immobile in the solid and, within depth a of the flat surface, fill at rate kk = k·p (k constant). x is depth below the moving surface, t time.

Without oxygen loss, cs is the steady vacancy density in this layer, and cfull is cs plus a particular time-dependent term. If occupied sites there empty at rate gg, phis is the steady vacant fraction and fes = gg/(kk+gg) its equilibrium value.

For pulses of frequency ν depositing flat slices of thickness RR/ν, th is the fractional part of a·ν/RR and qq = kk/ν. Without oxygen loss, the buried vacant fraction is then ff·exp(−kk·a/RR) times the pulse factor (1−th)·exp(th·qq) + th·exp(−(1−th)·qq).
-/

open Real

namespace OxygenVacanciesBuriedInAGrowing

/-- The exponential vacancy density cs = nn·ff·exp(−kk·x/RR) satisfies the steady balance between transport and filling, RR·d(cs)/dx = −kk·cs. -/
theorem steady_profile_solves_vacancy_balance (x kk RR nn ff cs : ℝ) (hx : 0 < x) (hkk : 0 < kk) (hRR : 0 < RR) (hnn : 0 < nn)
    (hff : 0 < ff) (ecs : cs = nn * ff * exp ((-kk) * x / RR)) :
    RR * deriv (fun x ↦ nn * ff * exp ((-kk) * x / RR)) x = (-kk) * cs := by
  subst ecs
  have hder : HasDerivAt (fun x ↦ nn * ff * exp ((-kk) * x / RR)) _ x :=
    (((hasDerivAt_id' _).const_mul (-kk)).div_const RR).exp.const_mul (nn * ff)
  rw [hder.deriv]
  field_simp

/-- At the surface x = 0, the steady vacancy density equals the density of newly deposited vacancies, nn·ff. -/
theorem steady_profile_at_surface (kk RR nn ff : ℝ) (hkk : 0 < kk) (hRR : 0 < RR) (hnn : 0 < nn) (hff : 0 < ff) :
    nn * ff * exp ((-kk) * 0 / RR) = nn * ff := by
  norm_num

/-- The function cfull = cs + (x − RR·t)³·exp(−kk·x/RR) satisfies the time-dependent vacancy balance ∂(cfull)/∂t + RR·∂(cfull)/∂x = −kk·cfull. -/
theorem steady_profile_plus_cubic_term_solves_transport_equation (x t kk RR nn ff cs cfull : ℝ) (hx : 0 < x) (ht : 0 < t) (hkk : 0 < kk) (hRR : 0 < RR)
    (hnn : 0 < nn) (hff : 0 < ff) (ecs : cs = nn * ff * exp ((-kk) * x / RR))
    (ecfull : cfull = cs + (x - RR * t) ^ 3 * exp ((-kk) * x / RR)) :
    deriv (fun t ↦ nn * ff * exp ((-kk) * x / RR) + (x - RR * t) ^ 3 * exp ((-kk) * x / RR)) t + RR * deriv (fun x ↦ nn * ff * exp ((-kk) * x / RR) + (x - RR * t) ^ 3 * exp ((-kk) * x / RR)) x = (-kk) * cfull := by
  subst ecfull ecs
  have hder1 : HasDerivAt (fun t ↦ nn * ff * exp ((-kk) * x / RR) + (x - RR * t) ^ 3 * exp ((-kk) * x / RR)) _ t :=
    (((((hasDerivAt_id' _).const_mul RR).const_sub x).fun_pow 3).mul_const (exp ((-kk) * x / RR))).const_add (nn * ff * exp ((-kk) * x / RR))
  have hder2 : HasDerivAt (fun x ↦ nn * ff * exp ((-kk) * x / RR) + (x - RR * t) ^ 3 * exp ((-kk) * x / RR)) _ x :=
    ((((hasDerivAt_id' _).const_mul (-kk)).div_const RR).exp.const_mul (nn * ff)).fun_add ((((hasDerivAt_id' _).sub_const (RR * t)).fun_pow 3).fun_mul (((hasDerivAt_id' _).const_mul (-kk)).div_const RR).exp)
  rw [hder1.deriv, hder2.deriv]
  field_simp
  ring

/-- The pulse factor equals 1 at qq = 0. -/
theorem pulse_factor_eq_one_at_zero (th : ℝ) (hth : 0 < th) :
    (1 - th) * exp (th * 0) + th * exp ((-(1 - th)) * 0) = 1 := by
  norm_num

/-- The derivative of the pulse factor with respect to qq vanishes at qq = 0. -/
theorem pulse_factor_has_no_first_order_term (th : ℝ) (hth : 0 < th) :
    deriv (fun qq ↦ (1 - th) * exp (th * qq) + th * exp ((-(1 - th)) * qq)) 0 = 0 := by
  have hder : HasDerivAt (fun qq ↦ (1 - th) * exp (th * qq) + th * exp ((-(1 - th)) * qq)) _ 0 :=
    (((hasDerivAt_id' _).const_mul th).exp.const_mul (1 - th)).fun_add (((hasDerivAt_id' _).const_mul (-(1 - th))).exp.const_mul th)
  rw [hder.deriv]
  ring

/-- The vacant fraction phis = fes + (ff − fes)·exp(−(kk + gg)·x/RR) satisfies the steady balance with filling and oxygen loss, RR·d(phis)/dx = −kk·phis + gg·(1 − phis). -/
theorem profile_with_oxygen_loss_solves_vacancy_balance (x kk RR ff gg fes phis : ℝ) (hx : 0 < x) (hkk : 0 < kk) (hRR : 0 < RR) (hff : 0 < ff)
    (hgg : 0 < gg) (efes : fes = gg / (kk + gg))
    (ephis : phis = fes + (ff - fes) * exp ((-(kk + gg)) * x / RR)) :
    RR * deriv (fun x ↦ gg / (kk + gg) + (ff - gg / (kk + gg)) * exp ((-(kk + gg)) * x / RR)) x = (-kk) * phis + gg * (1 - phis) := by
  subst ephis efes
  have hder : HasDerivAt (fun x ↦ gg / (kk + gg) + (ff - gg / (kk + gg)) * exp ((-(kk + gg)) * x / RR)) _ x :=
    ((((hasDerivAt_id' _).const_mul (-(kk + gg))).div_const RR).exp.const_mul (ff - gg / (kk + gg))).const_add (gg / (kk + gg))
  rw [hder.deriv]
  field_simp
  ring

/-- At the surface x = 0, the steady vacant fraction with oxygen loss equals the as-deposited fraction ff. -/
theorem profile_with_oxygen_loss_at_surface (kk RR ff gg : ℝ) (hkk : 0 < kk) (hRR : 0 < RR) (hff : 0 < ff) (hgg : 0 < gg) :
    gg / (kk + gg) + (ff - gg / (kk + gg)) * exp ((-(kk + gg)) * 0 / RR) = ff := by
  norm_num

/-- With the oxygen loss rate set to zero, the steady vacant fraction reduces to ff·exp(−kk·x/RR). -/
theorem zero_oxygen_loss_recovers_exponential_profile (x kk RR ff : ℝ) (hx : 0 < x) (hkk : 0 < kk) (hRR : 0 < RR) (hff : 0 < ff)
    (hne : kk + 0 ≠ 0) :
    0 / (kk + 0) + (ff - 0 / (kk + 0)) * exp ((-(kk + 0)) * x / RR) = ff * exp ((-kk) * x / RR) := by
  ring

end OxygenVacanciesBuriedInAGrowing
